import Mathlib

/-!
# Yield of an intermediate in a plug-flow reactor and a stirred tank

In the sequence A → B → C, both steps are irreversible and first order, with rate constants k₁ for A → B and k₂ for B → C. One A gives one B, and one B gives one C. The reactor is either an ideal plug-flow reactor or an ideal stirred tank, at steady state with uniform temperature and constant volumetric flow. The feed contains A but neither B nor C.

The symbol s is the ratio k₂/k₁, and x is k₁ times the space time (reactor volume divided by volumetric flow). Yb is the plug-flow yield of B at x, that is, the concentration of B divided by the feed concentration of A. In plug flow, exp(−x) is the fraction of A left unreacted.
-/

open Real

namespace YieldOfAnIntermediateInA

/-- For s ≠ 1, the plug-flow yield (exp(−x) − exp(−s·x))/(s − 1) satisfies the balance for B: its derivative with respect to x is exp(−x) − s·Yb. -/
theorem plug_flow_yield_satisfies_balance (x s Yb : ℝ) (hx : 0 < x) (hs : 0 < s) (hne : s - 1 ≠ 0)
    (eYb : Yb = (exp (-x) - exp ((-s) * x)) / (s - 1)) :
    deriv (fun x ↦ (exp (-x) - exp ((-s) * x)) / (s - 1)) x = exp (-x) - s * Yb := by
  subst eYb
  have hder : HasDerivAt (fun x ↦ (exp (-x) - exp ((-s) * x)) / (s - 1)) _ x :=
    ((hasDerivAt_id' _).fun_neg.exp.fun_sub ((hasDerivAt_id' _).const_mul (-s)).exp).div_const (s - 1)
  rw [hder.deriv]
  field_simp
  ring

/-- At x = 1/√s, the stirred-tank yield of B, x/((1 + x)(1 + s·x)), equals 1/(1 + √s)². -/
theorem stirred_tank_yield_at_inv_sqrt (s : ℝ) (hs : 0 < s) :
    1 / √s / ((1 + 1 / √s) * (1 + s * (1 / √s))) = 1 / (1 + √s) ^ 2 := by
  grind

end YieldOfAnIntermediateInA
